import Mathlib

/-!
# Diffusion-limited reaction of acetate at a sphere, gated by protonation

Dilute acetate diffuses to a fixed sphere of radius Rs. The anion A⁻ reacts on contact with intrinsic rate constant k0; the acid HA is reflected. Both have diffusion coefficient D. Molecules switch A⁻ → HA at rate a and back at rate b. Write sg = a+b, p = b/sg (bulk anion fraction), rho = a/b, q = √(sg/D), x = q·Rs, th = x/(1+x) and kD = 4π·D·Rs (Smoluchowski rate constant).

The steady rate constant kg, referred to total bulk acetate, is taken as given by 1/kg = 1/kD + 1/(p·k0) + rho/(kD·(1+x)): the transport, contact and gating resistances in series. For an absorbing sphere (k0 → ∞) it becomes kabs = kD·b·(1+x)/(a+b·(1+x)), and fs is the gating resistance's share of 1/kabs. The variables y1 and y2 stand for rho and x; lam is a positive scale factor.
-/

open Real

namespace DiffusionLimitedReactionOfAcetateAt

/-- The total resistance 1/kg equals the ungated steady resistance 1/k0 + 1/kD plus rho/K, where 1/K = 1/k0 + 1/(kD·(1+x)). Here K is the expression for sg times the Laplace transform, at sg, of the ungated time-dependent rate coefficient. -/
theorem gated_resistance_in_terms_of_ungated_reaction (a b D Rs k0 kD sg p rho q x kg : ℝ) (ha : 0 < a) (hb : 0 < b) (hD : 0 < D)
    (hRs : 0 < Rs) (hk0 : 0 < k0) (ekD : kD = 4 * π * D * Rs) (esg : sg = a + b)
    (ep : p = b / sg) (erho : rho = a / b) (eq : q = √(sg / D)) (ex : x = q * Rs)
    (ekg : kg = 1 / (1 / kD + 1 / (p * k0) + rho / (kD * (1 + x)))) :
    1 / k0 + 1 / kD + rho / (1 / (1 / k0 + 1 / (4 * π * D * Rs * (1 + Rs * √((a + b) / D))))) = 1 / kg := by
  subst ekg ex eq erho ep esg ekD
  field_simp
  ring

/-- For the absorbing sphere, the rate constant kabs divided by the estimate p·kD equals 1 + rho·x/(1+rho+x). -/
theorem absorbing_sphere_enhancement_factor (a b D Rs kD sg q x kabs p rho : ℝ) (ha : 0 < a) (hb : 0 < b) (hD : 0 < D) (hRs : 0 < Rs)
    (ekD : kD = 4 * π * D * Rs) (esg : sg = a + b) (eq : q = √(sg / D)) (ex : x = q * Rs)
    (ekabs : kabs = kD * b * (1 + x) / (a + b * (1 + x))) (ep : p = b / sg)
    (erho : rho = a / b) :
    kabs / (p * kD) = 1 + rho * x / (1 + rho + x) := by
  subst erho ep ekabs ex eq esg ekD
  field_simp
  ring

/-- With y1 = rho and y2 = x both positive, the relative excess y1·y2/(1+y1+y2) of kabs over p·kD has derivative y2·(1+y2)/(1+y1+y2)² with respect to y1 at fixed y2. -/
theorem enhancement_derivative_in_rho (y1 y2 : ℝ) (hy1 : 0 < y1) (hy2 : 0 < y2) :
    deriv (fun y1 ↦ y1 * y2 / (1 + y1 + y2)) y1 = y2 * (1 + y2) / (1 + y1 + y2) ^ 2 := by
  have hder : HasDerivAt (fun y1 ↦ y1 * y2 / (1 + y1 + y2)) _ y1 :=
    ((hasDerivAt_id' _).mul_const y2).fun_div (((hasDerivAt_id' _).const_add 1).add_const y2) (by positivity)
  rw [hder.deriv]
  ring

/-- With y1 = rho and y2 = x both positive, the relative excess y1·y2/(1+y1+y2) of kabs over p·kD has derivative y1·(1+y1)/(1+y1+y2)² with respect to y2 at fixed y1. -/
theorem enhancement_derivative_in_x (y1 y2 : ℝ) (hy1 : 0 < y1) (hy2 : 0 < y2) :
    deriv (fun y2 ↦ y1 * y2 / (1 + y1 + y2)) y2 = y1 * (1 + y1) / (1 + y1 + y2) ^ 2 := by
  have hder : HasDerivAt (fun y2 ↦ y1 * y2 / (1 + y1 + y2)) _ y2 :=
    ((hasDerivAt_id' _).const_mul y1).fun_div ((hasDerivAt_id' _).const_add (1 + y1)) (by positivity)
  rw [hder.deriv]
  ring

/-- Multiplying the diffusion coefficient D and both switching rates a and b by the same factor lam, at fixed radius, multiplies the rate constant of the absorbing sphere by lam. -/
theorem absorbing_rate_scales_with_diffusion_and_switching_together (a b D Rs lam kD sg q x kabs : ℝ) (ha : 0 < a) (hb : 0 < b) (hD : 0 < D) (hRs : 0 < Rs)
    (hlam : 0 < lam) (ekD : kD = 4 * π * D * Rs) (esg : sg = a + b) (eq : q = √(sg / D))
    (ex : x = q * Rs) (ekabs : kabs = kD * b * (1 + x) / (a + b * (1 + x))) :
    4 * π * (lam * D) * Rs * (lam * b) * (1 + √((lam * a + lam * b) / (lam * D)) * Rs) / (lam * a + lam * b * (1 + √((lam * a + lam * b) / (lam * D)) * Rs)) = lam * kabs := by
  subst ekabs ex eq esg ekD
  field_simp

/-- At fixed a, b and D, the logarithmic derivative of the absorbing sphere's rate constant with respect to the radius, (Rs/kabs)·∂kabs/∂Rs, equals 1 + fs·th. -/
theorem absorbing_rate_log_slope_in_radius (a b D Rs kD sg q x kabs rho fs th : ℝ) (ha : 0 < a) (hb : 0 < b) (hD : 0 < D)
    (hRs : 0 < Rs) (ekD : kD = 4 * π * D * Rs) (esg : sg = a + b) (eq : q = √(sg / D))
    (ex : x = q * Rs) (ekabs : kabs = kD * b * (1 + x) / (a + b * (1 + x)))
    (erho : rho = a / b) (efs : fs = kabs * rho / (kD * (1 + x))) (eth : th = x / (1 + x)) :
    Rs * deriv (fun Rs ↦ 4 * π * D * Rs * b * (1 + √((a + b) / D) * Rs) / (a + b * (1 + √((a + b) / D) * Rs))) Rs / kabs = 1 + fs * th := by
  subst eth efs erho ekabs ex eq esg ekD
  have hder : HasDerivAt (fun Rs ↦ 4 * π * D * Rs * b * (1 + √((a + b) / D) * Rs) / (a + b * (1 + √((a + b) / D) * Rs))) _ Rs :=
    ((((hasDerivAt_id' _).const_mul (4 * π * D)).mul_const b).fun_mul (((hasDerivAt_id' _).const_mul (√((a + b) / D))).const_add 1)).fun_div (((((hasDerivAt_id' _).const_mul (√((a + b) / D))).const_add 1).const_mul b).const_add a) (by positivity)
  rw [hder.deriv]
  field_simp
  ring

/-- The rate constant formed from the transport and contact resistances alone, divided by kg, equals 1/(1−f). Here f = kg·rho/(kD·(1+x)) is the gating resistance's share of 1/kg, assumed different from 1. -/
theorem rate_gain_from_removing_gating_resistance (a b D Rs k0 kD sg p rho q x kg : ℝ) (ha : 0 < a) (hb : 0 < b) (hD : 0 < D)
    (hRs : 0 < Rs) (hk0 : 0 < k0) (hne : 1 - kg * rho / (kD * (1 + x)) ≠ 0)
    (ekD : kD = 4 * π * D * Rs) (esg : sg = a + b) (ep : p = b / sg) (erho : rho = a / b)
    (eq : q = √(sg / D)) (ex : x = q * Rs)
    (ekg : kg = 1 / (1 / kD + 1 / (p * k0) + rho / (kD * (1 + x)))) :
    1 / (1 / kD + 1 / (p * k0)) / kg = 1 / (1 - kg * rho / (kD * (1 + x))) := by
  subst ekg ex eq erho ep esg ekD
  field_simp
  ring

end DiffusionLimitedReactionOfAcetateAt
